import Mathlib

/-!
# Resistance slope and current transfer in a lined metal wire with a void

A metal line lies in a conducting liner, both uniform and ohmic. A void spans the metal cross-section, so there the liner alone carries the current. The resistances per unit length are rl (liner), rm (metal) and rp (both in parallel); Del = rl²/(rl + rm).

Position s runs along the intact part, of length d, from the void edge (s = 0) to the far terminal (s = d). The transfer length is lam = 1/√(g(rl + rm)), with g the uniform interface conductance per unit length. Each conductor's potential is uniform over its cross-section, no current enters the metal from the void, and the far terminal joins both conductors at one potential. The metal's resulting share of the total current, taken here as given, is rl/(rl + rm)·(1 − cosh((d − s)/lam)/cosh(d/lam)).
-/

open Real

namespace ResistanceSlopeAndCurrentTransferIn

/-- The resistance per unit length of the liner alone exceeds that of metal and liner in parallel by Del = rl²/(rl + rm). -/
theorem liner_minus_parallel_resistance_eq (rl rm Del rp : ℝ) (hrl : 0 < rl) (hrm : 0 < rm) (eDel : Del = rl ^ 2 / (rl + rm))
    (erp : rp = 1 / (1 / rl + 1 / rm)) :
    rl - rp = Del := by
  subst erp eDel
  field_simp
  ring

/-- When metal and liner have the same resistance per unit length rl, the excess rl²/(rl + rm) equals rl/2. -/
theorem resistance_excess_eq_half_of_equal_resistances (rl : ℝ) (hrl : 0 < rl) :
    rl ^ 2 / (rl + rl) = rl / 2 := by
  field_simp
  ring

/-- The metal's share of the current, as given by the cosh profile, is zero at the void edge s = 0. -/
theorem metal_current_share_zero_at_void_edge (rl rm lam d : ℝ) (hrl : 0 < rl) (hrm : 0 < rm) (hlam : 0 < lam) (hd : 0 < d) :
    rl / (rl + rm) * (1 - cosh ((d - 0) / lam) / cosh (d / lam)) = 0 := by
  field_simp
  ring

/-- The derivative with respect to s of the metal's share of the current, as given by the cosh profile, is zero at the far terminal s = d. -/
theorem metal_current_share_deriv_zero_at_far_terminal (rl rm lam d : ℝ) (hrl : 0 < rl) (hrm : 0 < rm) (hlam : 0 < lam) (hd : 0 < d) :
    deriv (fun s ↦ rl / (rl + rm) * (1 - cosh ((d - s) / lam) / cosh (d / lam))) d = 0 := by
  have hder : HasDerivAt (fun s ↦ rl / (rl + rm) * (1 - cosh ((d - s) / lam) / cosh (d / lam))) _ d :=
    (((((hasDerivAt_id' _).const_sub d).div_const lam).cosh.div_const (cosh (d / lam))).const_sub 1).const_mul (rl / (rl + rm))
  rw [hder.deriv]
  norm_num

end ResistanceSlopeAndCurrentTransferIn
